import Mathlib

/-!
# A rigid sphere near a plane: steps in deriving and checking the Derjaguin approximation

A rigid sphere of radius Rs lies above a rigid plane in a liquid, with smallest gap D. At height s above its lowest point, its surface is at distance r from the axis, where r² = Rs² − (Rs − s)². Repulsive forces and pressures are positive. For short-range forces, the Derjaguin approximation gives the force as 2π·Rs·W(D), where W(z) is the free energy per unit area of flat surfaces at gap z.

One example is the soft-core law W(z) = (ws/3)[(hs/z)⁸ − 4(hs/z)²], with work of adhesion ws and its minimum at the gap hs.

As a check, a pairwise additive inverse-sixth-power attraction with Hamaker constant As is summed directly over the sphere. A unit volume at height D + s then has energy −As/(6π(D + s)³), and the slice at s has area πs(2Rs − s). For this attraction, the Derjaguin force is −As·Rs/(6D²).
-/

open Real

namespace ARigidSphereNearAPlane

/-- On the sphere, half the derivative of the squared ring radius r² = Rs² − (Rs − s)² with respect to the height s equals Rs − s. -/
theorem half_deriv_ring_radius_sq_eq_radius_sub_height (Rs s : ℝ) (hRs : 0 < Rs) (hs : 0 < s) :
    deriv (fun s ↦ Rs ^ 2 - (Rs - s) ^ 2) s / 2 = Rs - s := by
  have hder : HasDerivAt (fun s ↦ Rs ^ 2 - (Rs - s) ^ 2) _ s :=
    (((hasDerivAt_id' _).const_sub Rs).fun_pow 2).const_sub (Rs ^ 2)
  rw [hder.deriv]
  ring

/-- For the soft-core law, the pressure −dW/dz between flat surfaces at gap z equals (8ws/(3hs))[(hs/z)⁹ − (hs/z)³]. -/
theorem soft_core_pressure_eq_neg_deriv_energy (ws hs z : ℝ) (hws : 0 < ws) (hhs : 0 < hs) (hz : 0 < z) :
    -deriv (fun z ↦ ws / 3 * ((hs / z) ^ 8 - 4 * (hs / z) ^ 2)) z = 8 * ws / (3 * hs) * ((hs / z) ^ 9 - (hs / z) ^ 3) := by
  have hder : HasDerivAt (fun z ↦ ws / 3 * ((hs / z) ^ 8 - 4 * (hs / z) ^ 2)) _ z :=
    ((((hasDerivAt_const _ hs).fun_div (hasDerivAt_id' _) (by positivity)).fun_pow 8).fun_sub ((((hasDerivAt_const _ hs).fun_div (hasDerivAt_id' _) (by positivity)).fun_pow 2).const_mul 4)).const_mul (ws / 3)
  rw [hder.deriv]
  grind

/-- A slice of the sphere at height s has energy −(As/6)·s(2Rs − s)/(D + s)³ per unit thickness. Minus its derivative with respect to D, the force per unit thickness, equals −(As/2)·s(2Rs − s)/(D + s)⁴. -/
theorem slice_force_eq_neg_deriv_slice_energy (Rs D s As : ℝ) (hRs : 0 < Rs) (hD : 0 < D) (hs : 0 < s) (hAs : 0 < As) :
    -deriv (fun D ↦ (-(As / 6)) * s * (2 * Rs - s) / (D + s) ^ 3) D = (-(As / 2)) * s * (2 * Rs - s) / (D + s) ^ 4 := by
  have hder : HasDerivAt (fun D ↦ (-(As / 6)) * s * (2 * Rs - s) / (D + s) ^ 3) _ D :=
    (hasDerivAt_const _ ((-(As / 6)) * s * (2 * Rs - s))).fun_div (((hasDerivAt_id' _).add_const s).fun_pow 3) (by positivity)
  rw [hder.deriv]
  field_simp
  ring

/-- The expression −(As/2)·4Rs³/(3D²(D + 2Rs)²), taken as given for the force summed over all slices, equals the Derjaguin force −As·Rs/(6D²) divided by (1 + D/(2Rs))². -/
theorem direct_sum_force_eq_derjaguin_force_div_correction (Rs D As : ℝ) (hRs : 0 < Rs) (hD : 0 < D) (hAs : 0 < As) :
    (-(As / 2)) * 4 * Rs ^ 3 / (3 * D ^ 2 * (D + 2 * Rs) ^ 2) = (-(As * Rs / (6 * D ^ 2))) / (1 + D / (2 * Rs)) ^ 2 := by
  field_simp
  ring

end ARigidSphereNearAPlane
